import Mathlib

/-!
# Apparent volatility enthalpy of AlF₃ with monomer and dimer vapour

Nitrogen at fixed total pressure is saturated over pure condensed AlF₃, which stays present and neither dissolves nor reacts with nitrogen. The gas is an ideal mixture, with aluminium carried by the monomer AlF₃ and the dimer Al₂F₆. Their enthalpies of formation from the condensed phase, H₁ and H₂ per mole of gas molecule, are taken as independent of temperature.

The temperature is t, and x = 1/t. With the gas constant R, a = H₁/R and b = H₂/R. The partial pressures are p₁ = A·exp(−a/t) for the monomer and p₂ = B·exp(−b/t) for the dimer, with constant prefactors A and B. The aluminium content of the gas is proportional to q = p₁ + 2p₂, and the apparent volatility enthalpy is H_app = −R·d ln q/dx.
-/

open Real

namespace ApparentVolatilityEnthalpyOfAlfWith

/-- The negative slope of ln q against reciprocal temperature, H_app/R, equals (a·p₁ + 2b·p₂)/(p₁ + 2p₂). This is the mean of a and b weighted by the aluminium that monomer and dimer carry. -/
theorem apparent_enthalpy_eq_weighted_mean (x a b A B : ℝ) (hx : 0 < x) (ha : 0 < a) (hb : 0 < b) (hA : 0 < A) (hB : 0 < B) :
    -deriv (fun x ↦ log (A * exp ((-a) * x) + 2 * B * exp ((-b) * x))) x = (a * A * exp ((-a) * x) + 2 * b * B * exp ((-b) * x)) / (A * exp ((-a) * x) + 2 * B * exp ((-b) * x)) := by
  have hder : HasDerivAt (fun x ↦ log (A * exp ((-a) * x) + 2 * B * exp ((-b) * x))) _ x :=
    ((((hasDerivAt_id' _).const_mul (-a)).exp.const_mul A).fun_add (((hasDerivAt_id' _).const_mul (-b)).exp.const_mul (2 * B))).log (by positivity)
  rw [hder.deriv]
  ring

/-- The share of the gaseous aluminium carried by dimers, 2p₂/q, has the temperature derivative 2p₁p₂(b − a)/(t²q²). -/
theorem deriv_dimer_aluminium_share (t a b A B : ℝ) (ht : 0 < t) (ha : 0 < a) (hb : 0 < b) (hA : 0 < A) (hB : 0 < B) :
    deriv (fun t ↦ 2 * B * exp ((-b) / t) / (A * exp ((-a) / t) + 2 * B * exp ((-b) / t))) t = 2 * A * B * exp ((-a) / t) * exp ((-b) / t) * (b - a) / (t ^ 2 * (A * exp ((-a) / t) + 2 * B * exp ((-b) / t)) ^ 2) := by
  have hder : HasDerivAt (fun t ↦ 2 * B * exp ((-b) / t) / (A * exp ((-a) / t) + 2 * B * exp ((-b) / t))) _ t :=
    (((hasDerivAt_const _ (-b)).fun_div (hasDerivAt_id' _) (by positivity)).exp.const_mul (2 * B)).fun_div ((((hasDerivAt_const _ (-a)).fun_div (hasDerivAt_id' _) (by positivity)).exp.const_mul A).fun_add (((hasDerivAt_const _ (-b)).fun_div (hasDerivAt_id' _) (by positivity)).exp.const_mul (2 * B))) (by positivity)
  rw [hder.deriv]
  field_simp
  ring

/-- The apparent volatility enthalpy divided by R, written as (a·p₁ + 2b·p₂)/q, has the temperature derivative 2p₁p₂(b − a)²/(t²q²). -/
theorem deriv_apparent_enthalpy_temperature (t a b A B : ℝ) (ht : 0 < t) (ha : 0 < a) (hb : 0 < b) (hA : 0 < A) (hB : 0 < B) :
    deriv (fun t ↦ (a * A * exp ((-a) / t) + 2 * b * B * exp ((-b) / t)) / (A * exp ((-a) / t) + 2 * B * exp ((-b) / t))) t = 2 * A * B * exp ((-a) / t) * exp ((-b) / t) * (b - a) ^ 2 / (t ^ 2 * (A * exp ((-a) / t) + 2 * B * exp ((-b) / t)) ^ 2) := by
  have hder : HasDerivAt (fun t ↦ (a * A * exp ((-a) / t) + 2 * b * B * exp ((-b) / t)) / (A * exp ((-a) / t) + 2 * B * exp ((-b) / t))) _ t :=
    ((((hasDerivAt_const _ (-a)).fun_div (hasDerivAt_id' _) (by positivity)).exp.const_mul (a * A)).fun_add (((hasDerivAt_const _ (-b)).fun_div (hasDerivAt_id' _) (by positivity)).exp.const_mul (2 * b * B))).fun_div ((((hasDerivAt_const _ (-a)).fun_div (hasDerivAt_id' _) (by positivity)).exp.const_mul A).fun_add (((hasDerivAt_const _ (-b)).fun_div (hasDerivAt_id' _) (by positivity)).exp.const_mul (2 * B))) (by positivity)
  rw [hder.deriv]
  field_simp
  ring

end ApparentVolatilityEnthalpyOfAlfWith
